import Mathlib

/-!
# Carrier transport and error propagation in a silicon p⁺–i–n⁺ diode

The neutral base of a forward-biased silicon p⁺–i–n⁺ diode holds equal electron and hole densities pp. Carriers are nondegenerate, mobilities un (electrons) and up (holes) are constant, and base recombination is neglected. Q is the elementary charge, vt the thermal voltage, ef the electric field and g the derivative of pp with respect to position x, which runs from the p⁺ to the n⁺ emitter.

Terminal voltages v1 and v3 are read at current densities jj/4 and 4·jj, each with standard error sv. The temperature tt has standard error st, and kk is Boltzmann's constant divided by Q. The junction ideality is 1. The density profile is flat, and pp is its value at jj in the sensitivity theorems. The base has width ww, and aa is the drift voltage across it at jj/4. Emitter recombination carries the current density Q·h·pp², where h is the sum of the two emitter coefficients.
-/

open Real

namespace CarrierTransportAndErrorPropagationIn

/-- With drift and diffusion in both current densities, the electron current density divided by its mobility minus the hole current density divided by its mobility equals 2·Q·vt·g. The electric field cancels. -/
theorem electron_minus_hole_current_over_mobility (Q un up vt pp ef g : ℝ) (hQ : 0 < Q) (hun : 0 < un) (hup : 0 < up) (hvt : 0 < vt)
    (hpp : 0 < pp) (hef : 0 < ef) :
    Q * un * (pp * ef + vt * g) / un - Q * up * (pp * ef - vt * g) / up = 2 * Q * vt * g := by
  field_simp
  ring

/-- For the drift voltage (v3 − v1 − 2·kk·tt·ln 4)/3, first-order propagation of independent errors in the two voltages and the temperature gives the squared standard error (2·sv² + (2·kk·tt·ln 4·st/tt)²)/9. -/
theorem drift_voltage_squared_error (v1 v3 kk tt sv st : ℝ) (hv1 : 0 < v1) (hv3 : 0 < v3) (hkk : 0 < kk) (htt : 0 < tt)
    (hsv : 0 < sv) (hst : 0 < st) :
    ((deriv (fun v1 ↦ (v3 - v1 - 2 * kk * tt * log 4) / 3) v1) ^ 2 + (deriv (fun v3 ↦ (v3 - v1 - 2 * kk * tt * log 4) / 3) v3) ^ 2) * sv ^ 2 + (deriv (fun tt ↦ (v3 - v1 - 2 * kk * tt * log 4) / 3) tt) ^ 2 * st ^ 2 = (2 * sv ^ 2 + (2 * kk * tt * log 4 * st / tt) ^ 2) / 9 := by
  have hder1 : HasDerivAt (fun v1 ↦ (v3 - v1 - 2 * kk * tt * log 4) / 3) _ v1 :=
    (((hasDerivAt_id' _).const_sub v3).sub_const (2 * kk * tt * log 4)).div_const 3
  have hder2 : HasDerivAt (fun v3 ↦ (v3 - v1 - 2 * kk * tt * log 4) / 3) _ v3 :=
    (((hasDerivAt_id' _).sub_const v1).sub_const (2 * kk * tt * log 4)).div_const 3
  have hder3 : HasDerivAt (fun tt ↦ (v3 - v1 - 2 * kk * tt * log 4) / 3) _ tt :=
    ((((hasDerivAt_id' _).const_mul (2 * kk)).mul_const (log 4)).const_sub (v3 - v1)).div_const 3
  rw [hder1.deriv, hder2.deriv, hder3.deriv]
  field_simp
  ring

/-- At fixed current density, the emitter coefficient sum h = jj/(Q·pp²) has logarithmic sensitivity d ln h / d ln pp = −2 to the carrier density. -/
theorem emitter_coefficient_sum_log_sensitivity_to_density (Q pp jj : ℝ) (hQ : 0 < Q) (hpp : 0 < pp) (hjj : 0 < jj) :
    pp * deriv (fun pp ↦ log (jj / (Q * pp ^ 2))) pp = -2 := by
  have hder : HasDerivAt (fun pp ↦ log (jj / (Q * pp ^ 2))) _ pp :=
    ((hasDerivAt_const _ jj).fun_div (((hasDerivAt_id' _).fun_pow 2).const_mul Q) (by positivity)).log (by positivity)
  rw [hder.deriv]
  field_simp
  ring

/-- The mobility sum M = ww·jj/(2·Q·pp·aa) has logarithmic sensitivity d ln M / d ln pp = −1 to the carrier density, with the other quantities held fixed. -/
theorem mobility_sum_log_sensitivity_to_density (Q pp jj ww aa : ℝ) (hQ : 0 < Q) (hpp : 0 < pp) (hjj : 0 < jj) (hww : 0 < ww)
    (haa : 0 < aa) :
    pp * deriv (fun pp ↦ log (ww * jj / (2 * Q * pp * aa))) pp = -1 := by
  have hder : HasDerivAt (fun pp ↦ log (ww * jj / (2 * Q * pp * aa))) _ pp :=
    ((hasDerivAt_const _ (ww * jj)).fun_div (((hasDerivAt_id' _).const_mul (2 * Q)).mul_const aa) (by positivity)).log (by positivity)
  rw [hder.deriv]
  field_simp
  ring

/-- The mobility sum M = ww·jj/(2·Q·pp·aa) has logarithmic sensitivity d ln M / d ln aa = −1 to the drift voltage, with the other quantities held fixed. -/
theorem mobility_sum_log_sensitivity_to_drift_voltage (Q pp jj ww aa : ℝ) (hQ : 0 < Q) (hpp : 0 < pp) (hjj : 0 < jj) (hww : 0 < ww)
    (haa : 0 < aa) :
    aa * deriv (fun aa ↦ log (ww * jj / (2 * Q * pp * aa))) aa = -1 := by
  have hder : HasDerivAt (fun aa ↦ log (ww * jj / (2 * Q * pp * aa))) _ aa :=
    ((hasDerivAt_const _ (ww * jj)).fun_div ((hasDerivAt_id' _).const_mul (2 * Q * pp)) (by positivity)).log (by positivity)
  rw [hder.deriv]
  field_simp
  ring

end CarrierTransportAndErrorPropagationIn
